import Mathlib

/-!
# Critical size and energy barrier of a strained Ge island with one relaxation mode

A Ge island on a Ge wetting layer on Si(001) is modelled as a square pyramid with {105} facets, base side L and volume L³/30. Its excess surface energy is g·L², with constant g. The flat layer has in-plane strain −ee (ee is the misfit). The island and a Si block beneath it, of base L² and depth δL, expand together by a uniform in-plane strain u. Elasticity is linear, with biaxial moduli Mf (Ge) and Ms (Si), and p = 30δMs/Mf. The energy relative to the flat layer is

G = g·L² + (Mf/30)·L³·((ee − u)² − ee² + p·u²).

At the optimal strain u* = ee/(1+p), the energy released per volume is b = Mf·ee²/(1+p). The symbol k means Mf/30 in the first theorem and b/30 in the second, where y = L/L* with critical length L* = 2g/(3k).
-/

open Real

namespace CriticalSizeAndEnergyBarrierOf

/-- With k = Mf/30, the island's excess energy equals the surface cost g·L², minus the released energy k·L³·ee²/(1+p), plus the term k·L³·(1+p)·(u − u*)², where u* = ee/(1+p). -/
theorem excess_energy_completed_square_in_strain (L u g k p ee : ℝ) (hL : 0 < L) (hu : 0 < u) (hg : 0 < g) (hk : 0 < k) (hp : 0 < p)
    (hee : 0 < ee) :
    g * L ^ 2 + k * L ^ 3 * ((ee - u) ^ 2 - ee ^ 2 + p * u ^ 2) = g * L ^ 2 - k * L ^ 3 * ee ^ 2 / (1 + p) + k * L ^ 3 * (1 + p) * (u - ee / (1 + p)) ^ 2 := by
  field_simp
  ring

/-- With k = b/30, the energy g·L² − k·L³ of the optimally relaxed island at base length L = y·2g/(3k) equals G*·(3y² − 2y³), where G* = 4g³/(27k²). -/
theorem relaxed_energy_in_reduced_length (y g k : ℝ) (hy : 0 < y) (hg : 0 < g) (hk : 0 < k) :
    g * (2 * g * y / (3 * k)) ^ 2 - k * (2 * g * y / (3 * k)) ^ 3 = 4 * g ^ 3 / (27 * k ^ 2) * (3 * y ^ 2 - 2 * y ^ 3) := by
  field_simp
  ring

/-- At the strain u = u*/2, the elastic energy released per island volume in units of Mf, 2·ee·u − (1+p)·u², equals three quarters of ee²/(1+p), which is b/Mf. -/
theorem half_optimal_strain_releases_three_quarters (p ee : ℝ) (hp : 0 < p) (hee : 0 < ee) :
    2 * ee * (ee / (2 * (1 + p))) - (1 + p) * (ee / (2 * (1 + p))) ^ 2 = 3 * ee ^ 2 / (4 * (1 + p)) := by
  field_simp
  ring

end CriticalSizeAndEnergyBarrierOf
